import Mathlib

/-!
# Composite fermions with Coulomb interaction: steps toward the logarithmic mass and specific heat

Spin-polarised electrons in a plane, each carrying ff flux quanta, form a composite-fermion Fermi sea (ħ=k_B=1) with bare mass mm, Fermi velocity v and Fermi momentum k_F=mm·v. The Coulomb strength is ee=e²/ε, with dielectric constant ε. The transverse gauge propagator at frequency Ω and momentum q is taken as 1/(γ|Ω|/q+Kq), with γ=k_F/(2π) and K=2π·ee/(2π·ff)², up to a momentum cutoff where the relaxation rate is w. Define M=γ/(2πK). The symbol kk means k_F in the formula for M, but M itself in the specific heat.

Two expressions are taken as given. At energy x≪w, the one-loop self-energy has real part −(M/mm)·x·(ln(w/x)+1). At temperature t≪w, free fermions plus Gaussian gauge fluctuations have entropy per area (πt/6)(mm+M(ln(w/t)−p)), where p≈−0.647 is the mean of ln(frequency/t) weighted by the harmonic-oscillator entropy.
-/

open Real

namespace CompositeFermionsWithCoulombInteractionSteps

/-- For positive Fermi momentum kk, Coulomb strength ee and flux number ff, the coefficient M = γ/(2πK) equals ff²·kk/(2π·ee). -/
theorem coulomb_mass_coefficient_eq (kk ee ff : ℝ) (hkk : 0 < kk) (hee : 0 < ee) (hff : 0 < ff) :
    kk / (2 * π) / (2 * π * (2 * π * ee / (2 * π * ff) ^ 2)) = ff ^ 2 * kk / (2 * π * ee) := by
  field_simp

/-- For positive v and mm, the one-loop factors v²/(2π)³ (vertices and measure), π/v (integral over momentum along the velocity) and 4 (signs of frequency and transverse momentum), multiplied together and divided by γ = mm·v/(2π), give 1/(π·mm). -/
theorem self_energy_prefactor_eq_inv_pi_mul_mass (v mm : ℝ) (hv : 0 < v) (hmm : 0 < mm) :
    v ^ 2 / (2 * π) ^ 3 * (π / v) * 4 / (mm * v / (2 * π)) = 1 / (π * mm) := by
  field_simp
  ring

/-- For positive x and w, the function x·(ln(w/x) + 1), which is the real part of the self-energy divided by −M/mm, has derivative ln(w/x) with respect to the energy x. -/
theorem deriv_self_energy_shape_eq_log (x w : ℝ) (hx : 0 < x) (hw : 0 < w) :
    deriv (fun x ↦ x * (log (w / x) + 1)) x = log (w / x) := by
  have hder : HasDerivAt (fun x ↦ x * (log (w / x) + 1)) _ x :=
    (hasDerivAt_id' _).fun_mul ((((hasDerivAt_const _ w).fun_div (hasDerivAt_id' _) (by positivity)).log (by positivity)).add_const 1)
  rw [hder.deriv]
  field_simp
  ring

/-- For an entropy S = (πt/6)(mm + kk(ln(w/t) − p)) with t, w, kk, mm and p all positive, the specific heat t·dS/dt equals (πt/6)(mm + kk(ln(w/t) − p − 1)). The hypothesis p > 0 does not cover the model's value p ≈ −0.647. -/
theorem specific_heat_of_log_entropy_for_positive_constant (t p w kk mm : ℝ) (ht : 0 < t) (hp : 0 < p) (hw : 0 < w) (hkk : 0 < kk) (hmm : 0 < mm) :
    t * deriv (fun t ↦ π * t / 6 * (mm + kk * (log (w / t) - p))) t = π * t / 6 * (mm + kk * (log (w / t) - p - 1)) := by
  have hder : HasDerivAt (fun t ↦ π * t / 6 * (mm + kk * (log (w / t) - p))) _ t :=
    (((hasDerivAt_id' _).const_mul π).div_const 6).fun_mul ((((((hasDerivAt_const _ w).fun_div (hasDerivAt_id' _) (by positivity)).log (by positivity)).sub_const p).const_mul kk).const_add mm)
  rw [hder.deriv]
  field_simp
  ring

end CompositeFermionsWithCoulombInteractionSteps
